import Mathlib

/-!
# Match-line discharge in a resistive content-addressable memory and steps toward bounding the sensing gap

A match line of constant capacitance cap, precharged to V_p, discharges through N parallel ohmic cells, with ideal wire and switches. A cell conducts G_off if its bit matches and G_on = k·G_off, k > 1, otherwise. With m mismatches, the total conductance to ground is ga = m·G_on + (N − m)·G_off. At time t after the search starts, the line voltage divided by V_p is exp(−ga·t/cap).

The symbol x = (k − 1)/N is the relative excess of the line conductance for one mismatch over that for a full match. The peak voltage gap between these two cases is V_p·(x/e)·exp(−g(x)), where g(x) = (1 + 1/x)·ln(1 + x) − 1 and g′(x) = [x − ln(1 + x)]/x². The theorems in x are steps in bounding g′ by means of 2x/(2 + x) < ln(1 + x).
-/

open Real

namespace MatchLineDischargeInAResistive

/-- For positive time, conductance and capacitance, the normalized line voltage exp(−ga·t/cap) satisfies the discharge equation: cap times its time derivative equals −ga times the voltage. -/
theorem exponential_decay_satisfies_discharge_equation (t ga cap : ℝ) (ht : 0 < t) (hga : 0 < ga) (hcap : 0 < cap) :
    cap * deriv (fun t ↦ exp ((-ga) * t / cap)) t = (-ga) * exp ((-ga) * t / cap) := by
  have hder : HasDerivAt (fun t ↦ exp ((-ga) * t / cap)) _ t :=
    (((hasDerivAt_id' _).const_mul (-ga)).div_const cap).exp
  rw [hder.deriv]
  field_simp

/-- For x > 0, the function 2x/(2 + x), used as the lower bound on ln(1 + x), has the derivative 4/(2 + x)² with respect to x. -/
theorem derivative_of_log_lower_bound (x : ℝ) (hx : 0 < x) :
    deriv (fun x ↦ 2 * x / (2 + x)) x = 4 / (2 + x) ^ 2 := by
  have hder : HasDerivAt (fun x ↦ 2 * x / (2 + x)) _ x :=
    ((hasDerivAt_id' _).const_mul 2).fun_div ((hasDerivAt_id' _).const_add 2) (by positivity)
  rw [hder.deriv]
  ring

/-- For x > 0, the difference (2 + x)² − 4(1 + x), which arises on cross-multiplying the derivatives 1/(1 + x) and 4/(2 + x)², equals x². -/
theorem cross_multiplied_derivative_difference_eq_square (x : ℝ) (hx : 0 < x) :
    (2 + x) ^ 2 - 4 * (1 + x) = x ^ 2 := by
  ring

/-- For x > 0, replacing ln(1 + x) by 2x/(2 + x) in the expression [x − ln(1 + x)]/x² for g′(x) gives 1/(2 + x). -/
theorem log_lower_bound_in_g_derivative_gives_inv_two_add (x : ℝ) (hx : 0 < x) :
    (x - 2 * x / (2 + x)) / x ^ 2 = 1 / (2 + x) := by
  field_simp
  ring

end MatchLineDischargeInAResistive
